import Mathlib

/-!
# Frantz–Nodvik law for a thulium-doped pulse amplifier

A uniform, collimated pulse passes once through a thulium-doped amplifier without losses. It is short against pumping and relaxation between the two manifolds, and rate equations apply. The saturation fluence is J_s = hν/(σ_e + σ_a), with photon energy hν and emission and absorption cross sections σ_e and σ_a. The fluence J obeys ∂J/∂z = J_s·g₀(z)·(1 − exp(−J/J_s)), where g₀ is the gain coefficient before the pulse. Integration gives the Frantz–Nodvik law y = ln(1 + exp(ls)·(exp(xs) − 1)) for the scaled output fluence y = J_out/J_s.

Here xs = J_in/J_s is the scaled seed fluence, and ls = ∫g₀ dz is the logarithm of the small-signal gain G₀. For a linear gain profile, zs is the distance from the entrance and gs the constant slope dg₀/dz, so g₀ = gs·zs and the gain integral up to zs is gs·zs²/2. All four variables are positive.
-/

open Real

namespace FrantzNodvikLawForAThulium

/-- For the gain coefficient g₀ = gs·zs, the scaled fluence y = ln(1 + exp(gs·zs²/2)·(exp(xs) − 1)) has the derivative g₀·(1 − exp(−y)) with respect to the distance zs. -/
theorem frantz_nodvik_solves_fluence_equation_for_linear_gain_profile (xs zs gs : ℝ) (hxs : 0 < xs) (hzs : 0 < zs) (hgs : 0 < gs)
    (hne : 1 + exp (gs * zs ^ 2 / 2) * (exp xs - 1) ≠ 0) :
    deriv (fun zs ↦ log (1 + exp (gs * zs ^ 2 / 2) * (exp xs - 1))) zs = gs * zs * (1 - 1 / (1 + exp (gs * zs ^ 2 / 2) * (exp xs - 1))) := by
  have hder : HasDerivAt (fun zs ↦ log (1 + exp (gs * zs ^ 2 / 2) * (exp xs - 1))) _ zs :=
    ((((((hasDerivAt_id' _).fun_pow 2).const_mul gs).div_const 2).exp.mul_const (exp xs - 1)).const_add 1).log hne
  rw [hder.deriv]
  field_simp
  ring

/-- With G₀ = exp(ls), the product (1 + G₀·(exp(xs) − 1))·exp(−xs), which is the exponential of the scaled extracted fluence y − xs, equals G₀ − (G₀ − 1)·exp(−xs). -/
theorem exp_of_scaled_extracted_fluence (xs ls : ℝ) (hxs : 0 < xs) (hls : 0 < ls) :
    (1 + exp ls * (exp xs - 1)) * exp (-xs) = exp ls - (exp ls - 1) * exp (-xs) := by
  simp only [Real.exp_add, Real.exp_sub, Real.exp_neg]
  field_simp
  ring

/-- At fixed scaled seed fluence xs, the derivative of the scaled output fluence y = ln(1 + exp(ls)·(exp(xs) − 1)) with respect to the logarithmic small-signal gain ls is 1 − exp(−y). -/
theorem derivative_of_scaled_output_fluence_wrt_log_gain (xs ls : ℝ) (hxs : 0 < xs) (hls : 0 < ls) (hne : 1 + exp ls * (exp xs - 1) ≠ 0) :
    deriv (fun ls ↦ log (1 + exp ls * (exp xs - 1))) ls = 1 - 1 / (1 + exp ls * (exp xs - 1)) := by
  have hder : HasDerivAt (fun ls ↦ log (1 + exp ls * (exp xs - 1))) _ ls :=
    (((hasDerivAt_id' _).exp.mul_const (exp xs - 1)).const_add 1).log hne
  rw [hder.deriv]
  field_simp
  ring

end FrantzNodvikLawForAThulium
